import Mathlib

/-!
# Logarithmic sensitivities of the spin-photon cooperativity of a flopping-mode spin

One electron is shared between two quantum dots. A magnetic-field gradient mixes a single charge transition into the upper spin state with probability x. The spin couples to a resonant microwave resonator and to a cold charge bath through this admixture; pure dephasing is neglected. For a bare charge transition at the resonator frequency, gg is the coupling to the resonator and ga the population decay rate. kk is the resonator's photon-number decay rate, and gb an intrinsic spin relaxation rate independent of x. All five are positive.

The spin-photon coupling is taken to be √x·gg and the total spin relaxation rate x·ga + gb, so the cooperativity is C = x·gg²/(kk·(x·ga + gb)). The intrinsic share of the relaxation is ss = gb/(x·ga + gb). Each theorem gives a logarithmic sensitivity y·∂(ln C)/∂y for one parameter y, with the other four fixed.
-/

open Real

namespace LogarithmicSensitivitiesOfTheSpinPhoton

/-- The logarithmic sensitivity of the cooperativity to the charge admixture x equals the intrinsic share ss of the spin relaxation. -/
theorem cooperativity_sensitivity_to_admixture_eq_intrinsic_share (x gg kk ga gb ss : ℝ) (hx : 0 < x) (hgg : 0 < gg) (hkk : 0 < kk) (hga : 0 < ga)
    (hgb : 0 < gb) (ess : ss = gb / (x * ga + gb)) :
    x * deriv (fun x ↦ log (x * gg ^ 2 / (kk * (x * ga + gb)))) x = ss := by
  subst ess
  have hder : HasDerivAt (fun x ↦ log (x * gg ^ 2 / (kk * (x * ga + gb)))) _ x :=
    (((hasDerivAt_id' _).mul_const (gg ^ 2)).fun_div ((((hasDerivAt_id' _).mul_const ga).add_const gb).const_mul kk) (by positivity)).log (by positivity)
  rw [hder.deriv]
  field_simp
  ring

/-- The logarithmic sensitivity of the cooperativity to the charge relaxation rate ga equals −(1 − ss), minus the charge-induced share of the spin relaxation. -/
theorem cooperativity_sensitivity_to_charge_relaxation_eq_neg_charge_share (x gg kk ga gb ss : ℝ) (hx : 0 < x) (hgg : 0 < gg) (hkk : 0 < kk) (hga : 0 < ga)
    (hgb : 0 < gb) (ess : ss = gb / (x * ga + gb)) :
    ga * deriv (fun ga ↦ log (x * gg ^ 2 / (kk * (x * ga + gb)))) ga = -(1 - ss) := by
  subst ess
  have hder : HasDerivAt (fun ga ↦ log (x * gg ^ 2 / (kk * (x * ga + gb)))) _ ga :=
    ((hasDerivAt_const _ (x * gg ^ 2)).fun_div ((((hasDerivAt_id' _).const_mul x).add_const gb).const_mul kk) (by positivity)).log (by positivity)
  rw [hder.deriv]
  field_simp
  ring

/-- The logarithmic sensitivity of the cooperativity to the resonator's photon-number decay rate kk equals −1. -/
theorem cooperativity_sensitivity_to_resonator_decay_eq_neg_one (x gg kk ga gb : ℝ) (hx : 0 < x) (hgg : 0 < gg) (hkk : 0 < kk) (hga : 0 < ga)
    (hgb : 0 < gb) :
    kk * deriv (fun kk ↦ log (x * gg ^ 2 / (kk * (x * ga + gb)))) kk = -1 := by
  have hder : HasDerivAt (fun kk ↦ log (x * gg ^ 2 / (kk * (x * ga + gb)))) _ kk :=
    ((hasDerivAt_const _ (x * gg ^ 2)).fun_div ((hasDerivAt_id' _).mul_const (x * ga + gb)) (by positivity)).log (by positivity)
  rw [hder.deriv]
  field_simp
  ring

/-- The logarithmic sensitivity of the cooperativity to the bare charge-photon coupling gg equals 2. -/
theorem cooperativity_sensitivity_to_charge_coupling_eq_two (x gg kk ga gb : ℝ) (hx : 0 < x) (hgg : 0 < gg) (hkk : 0 < kk) (hga : 0 < ga)
    (hgb : 0 < gb) :
    gg * deriv (fun gg ↦ log (x * gg ^ 2 / (kk * (x * ga + gb)))) gg = 2 := by
  have hder : HasDerivAt (fun gg ↦ log (x * gg ^ 2 / (kk * (x * ga + gb)))) _ gg :=
    ((((hasDerivAt_id' _).fun_pow 2).const_mul x).div_const (kk * (x * ga + gb))).log (by positivity)
  rw [hder.deriv]
  field_simp
  ring

end LogarithmicSensitivitiesOfTheSpinPhoton
